import Mathlib

/-!
# Gate voltage rise of a SiC JFET during a drain voltage ramp

An n-channel SiC JFET is held in its off state by a gate driver with constant output voltage. The gate has settled at this voltage when the drain voltage, measured from the source, begins to rise at the constant slope sl. The capacitances are constant, and the gate junction carries only displacement current. The total resistance between the driver's ideal voltage source and the internal gate node is r, the gate–source capacitance is cs, and the gate–drain capacitance is cd. The time since the start of the ramp is t, and u is the rise of the internal gate node above the driver voltage at a time t during the ramp.
-/

open Real

namespace GateVoltageRiseOfASic

/-- With the gate rise u = r·cd·sl·(1 − exp(−t/(r·(cs + cd)))), the currents leaving the internal gate node through the resistance and the two capacitances add to zero at every time t > 0 during the ramp. -/
theorem gate_rise_satisfies_current_balance (r cs cd sl t u : ℝ) (hr : 0 < r) (hcs : 0 < cs) (hcd : 0 < cd) (hsl : 0 < sl)
    (ht : 0 < t) (eu : u = r * cd * sl * (1 - exp ((-t) / (r * (cs + cd))))) :
    u / r + cs * deriv (fun t ↦ r * cd * sl * (1 - exp ((-t) / (r * (cs + cd))))) t + cd * (deriv (fun t ↦ r * cd * sl * (1 - exp ((-t) / (r * (cs + cd))))) t - sl) = 0 := by
  subst eu
  have hder : HasDerivAt (fun t ↦ r * cd * sl * (1 - exp ((-t) / (r * (cs + cd))))) _ t :=
    (((hasDerivAt_id' _).fun_neg.div_const (r * (cs + cd))).exp.const_sub 1).const_mul (r * cd * sl)
  rw [hder.deriv]
  field_simp
  ring

/-- The expression for the gate rise during the ramp is zero at time zero, so the gate starts at the driver's off-state voltage. -/
theorem gate_rise_zero_at_ramp_start (r cs cd sl : ℝ) (hr : 0 < r) (hcs : 0 < cs) (hcd : 0 < cd) (hsl : 0 < sl) :
    r * cd * sl * (1 - exp ((-0) / (r * (cs + cd)))) = 0 := by
  norm_num

end GateVoltageRiseOfASic
